import Mathlib

/-!
# Thickness loss of a clamped resist film during deprotection

A resist film is baked, and acid cleaves protecting groups whose fragments all escape as vapour. Nothing else enters or leaves. The film is uniform and clamped laterally, so only its thickness can change. x is the fraction of the initially protected groups that has been cleaved. w is the mass that would leave at complete cleavage, divided by the film mass before the bake. r is the density before the bake divided by the density after it. The ratio of final to initial thickness is then (1 − w x) r. Where b appears, the density is taken to rise linearly with x, so that r = 1/(1 + b x); b is the relative density increase at x = 1.
-/

open Real

namespace ThicknessLossOfAClampedResist

/-- The relative thickness loss of the film is the sum of w x, the shrinkage at constant density, and (1 − w x)(1 − r), the contribution of the density change in the remaining material. -/
theorem shrinkage_eq_mass_loss_add_density_change (w x r : ℝ) (hw : 0 < w) (hx : 0 < x) (hr : 0 < r) :
    1 - (1 - w * x) * r = w * x + (1 - w * x) * (1 - r) := by
  ring

/-- For a density that rises linearly with x, the derivative of the logarithm of the thickness ratio with respect to x is the sum of a mass-loss term, −w/(1 − w x), and a densification term, −b/(1 + b x). -/
theorem deriv_log_thickness_ratio_of_linear_density (w x b : ℝ) (hw : 0 < w) (hx : 0 < x) (hb : 0 < b) (hne : 1 - w * x ≠ 0) :
    deriv (fun x ↦ log ((1 - w * x) / (1 + b * x))) x = (-w) / (1 - w * x) - b / (1 + b * x) := by
  have hder : HasDerivAt (fun x ↦ log ((1 - w * x) / (1 + b * x))) _ x :=
    ((((hasDerivAt_id' _).const_mul w).const_sub 1).fun_div (((hasDerivAt_id' _).const_mul b).const_add 1) (by positivity)).log (by positivity)
  rw [hder.deriv]
  field_simp

end ThicknessLossOfAClampedResist
